import Mathlib

/-!
# Linear to square-root growth of an acid-driven reaction front in a resist

Acid diffuses from an underlayer into a resist and deprotects it behind a sharp planar front. The underlayer holds the acid density at hs, and Ds is the diffusivity. At bake time ts the front is at height Xs, starting from zero. Its speed is Ks times the acid density hfs just behind it, and it binds Ns acid molecules per volume swept. The length and time scales are Ls = Ds/(Ns·Ks) and taus = Ds/(Ns·Ks²·hs); es stands for hs/Ns.

The quasi-steady approximation neglects stored mobile acid. The profile is then linear, the flux is Ds·(hs − hfs)/Xs, and the growth law is Ns·Xs²/(2·Ds) + Xs/Ks = hs·ts, with non-negative root Xq = Ls·(√(1 + 2·ts/taus) − 1). The full model adds to the growth law's left side a term between 0 and es·Ns·Xs²/(2·Ds).
-/

open Real

namespace LinearToSquareRootGrowthOf

/-- With the front density hfs = hs/(1 + Xs/Ls), the diffusive flux Ds·(hs − hfs)/Xs equals the rate Ns·Ks·hfs at which the front binds acid per unit area. -/
theorem quasi_steady_flux_equals_front_uptake (Xs Ds Ks Ns hs Ls hfs : ℝ) (hXs : 0 < Xs) (hDs : 0 < Ds) (hKs : 0 < Ks) (hNs : 0 < Ns)
    (hhs : 0 < hs) (eLs : Ls = Ds / (Ns * Ks)) (ehfs : hfs = hs / (1 + Xs / Ls)) :
    Ds * (hs - hfs) / Xs = Ns * Ks * hfs := by
  subst ehfs eLs
  field_simp
  ring

/-- With the front density hfs = hs/(1 + Xs/Ls), the diffusive flux through a reacted layer of thickness Xs equals Ds·hs/(Ls + Xs). -/
theorem quasi_steady_flux_in_terms_of_thickness (Xs Ds Ks Ns hs Ls hfs : ℝ) (hXs : 0 < Xs) (hDs : 0 < Ds) (hKs : 0 < Ks) (hNs : 0 < Ns)
    (hhs : 0 < hs) (eLs : Ls = Ds / (Ns * Ks)) (ehfs : hfs = hs / (1 + Xs / Ls)) :
    Ds * (hs - hfs) / Xs = Ds * hs / (Ls + Xs) := by
  subst ehfs eLs
  field_simp
  ring

/-- The time scale taus equals the length scale Ls divided by the speed Ks·hs. -/
theorem time_scale_eq_length_scale_div_speed (Ds Ks Ns hs Ls taus : ℝ) (hDs : 0 < Ds) (hKs : 0 < Ks) (hNs : 0 < Ns) (hhs : 0 < hs)
    (eLs : Ls = Ds / (Ns * Ks)) (etaus : taus = Ds / (Ns * Ks ^ 2 * hs)) :
    taus = Ls / (Ks * hs) := by
  subst etaus eLs
  ring

/-- The time derivative of the quasi-steady front position at time zero is Ks·hs, independent of Ds and Ns. -/
theorem quasi_steady_initial_front_speed (Ds Ks Ns hs : ℝ) (hDs : 0 < Ds) (hKs : 0 < Ks) (hNs : 0 < Ns) (hhs : 0 < hs) :
    deriv (fun ts ↦ Ds / (Ns * Ks) * (√(1 + 2 * ts / (Ds / (Ns * Ks ^ 2 * hs))) - 1)) 0 = Ks * hs := by
  have hder : HasDerivAt (fun ts ↦ Ds / (Ns * Ks) * (√(1 + 2 * ts / (Ds / (Ns * Ks ^ 2 * hs))) - 1)) _ 0 :=
    ((((((hasDerivAt_id' _).const_mul 2).div_const (Ds / (Ns * Ks ^ 2 * hs))).const_add 1).sqrt (by positivity)).sub_const 1).const_mul (Ds / (Ns * Ks))
  rw [hder.deriv]
  grind

/-- The time (Ns·Xs²/(2·Ds) + Xs/Ks)/hs that the quasi-steady growth law assigns to a thickness Xs equals Xs·(2·Ls + Xs)/(2·Ls·Ks·hs). -/
theorem quasi_steady_time_to_reach_thickness (Xs Ds Ks Ns hs Ls : ℝ) (hXs : 0 < Xs) (hDs : 0 < Ds) (hKs : 0 < Ks) (hNs : 0 < Ns)
    (hhs : 0 < hs) (eLs : Ls = Ds / (Ns * Ks)) :
    (Ns * Xs ^ 2 / (2 * Ds) + Xs / Ks) / hs = Xs * (2 * Ls + Xs) / (2 * Ls * Ks * hs) := by
  subst eLs
  field_simp
  ring

/-- At a positive time ts, the local growth exponent ts·(dXq/dts)/Xq of the quasi-steady front equals (2·Ls + Xq)/(2·Ls + 2·Xq). -/
theorem quasi_steady_local_growth_exponent (ts Ds Ks Ns hs Ls taus Xq : ℝ) (hts : 0 < ts) (hDs : 0 < Ds) (hKs : 0 < Ks)
    (hNs : 0 < Ns) (hhs : 0 < hs) (hne : Xq ≠ 0) (hne1 : 2 * Ls + 2 * Xq ≠ 0)
    (eLs : Ls = Ds / (Ns * Ks)) (etaus : taus = Ds / (Ns * Ks ^ 2 * hs))
    (eXq : Xq = Ls * (√(1 + 2 * ts / taus) - 1)) :
    ts * deriv (fun ts ↦ Ds / (Ns * Ks) * (√(1 + 2 * ts / (Ds / (Ns * Ks ^ 2 * hs))) - 1)) ts / Xq = (2 * Ls + Xq) / (2 * Ls + 2 * Xq) := by
  subst eXq etaus eLs
  have hder : HasDerivAt (fun ts ↦ Ds / (Ns * Ks) * (√(1 + 2 * ts / (Ds / (Ns * Ks ^ 2 * hs))) - 1)) _ ts :=
    ((((((hasDerivAt_id' _).const_mul 2).div_const (Ds / (Ns * Ks ^ 2 * hs))).const_add 1).sqrt (by positivity)).sub_const 1).const_mul (Ds / (Ns * Ks))
  rw [hder.deriv]
  grind

/-- At time 3·taus/2 the quasi-steady front is at height Ls. -/
theorem quasi_steady_front_at_length_scale_at_three_halves_tau (Ds Ks Ns hs Ls taus : ℝ) (hDs : 0 < Ds) (hKs : 0 < Ks) (hNs : 0 < Ns) (hhs : 0 < hs)
    (eLs : Ls = Ds / (Ns * Ks)) (etaus : taus = Ds / (Ns * Ks ^ 2 * hs)) :
    Ds / (Ns * Ks) * (√(1 + 2 * (3 * taus / 2) / (Ds / (Ns * Ks ^ 2 * hs))) - 1) = Ls := by
  subst etaus eLs
  field_simp
  ring

/-- At time 3·taus/2 the local growth exponent of the quasi-steady front equals 3/4. -/
theorem growth_exponent_three_quarters_at_three_halves_tau (Ds Ks Ns hs taus : ℝ) (hDs : 0 < Ds) (hKs : 0 < Ks) (hNs : 0 < Ns) (hhs : 0 < hs)
    (hne : Ds / (Ns * Ks) * (√(1 + 2 * (3 * taus / 2) / (Ds / (Ns * Ks ^ 2 * hs))) - 1) ≠ 0)
    (etaus : taus = Ds / (Ns * Ks ^ 2 * hs)) :
    3 * taus / 2 * deriv (fun ts ↦ Ds / (Ns * Ks) * (√(1 + 2 * ts / (Ds / (Ns * Ks ^ 2 * hs))) - 1)) (3 * taus / 2) / (Ds / (Ns * Ks) * (√(1 + 2 * (3 * taus / 2) / (Ds / (Ns * Ks ^ 2 * hs))) - 1)) = 3 / 4 := by
  subst etaus
  have hder : HasDerivAt (fun ts ↦ Ds / (Ns * Ks) * (√(1 + 2 * ts / (Ds / (Ns * Ks ^ 2 * hs))) - 1)) _ (3 * (Ds / (Ns * Ks ^ 2 * hs)) / 2) :=
    ((((((hasDerivAt_id' _).const_mul 2).div_const (Ds / (Ns * Ks ^ 2 * hs))).const_add 1).sqrt (by positivity)).sub_const 1).const_mul (Ds / (Ns * Ks))
  rw [hder.deriv]
  field_simp
  ring

/-- The expression (1 + es)·Ns·Xs²/(2·Ds) + Xs/Ks, which is the left side of the full growth law with the added term at its upper bound, equals Xs·(1 + (1 + es)·Xs/(2·Ls)) when multiplied by Ks. -/
theorem growth_law_upper_estimate_in_terms_of_length_scale (Xs Ds Ks Ns es Ls : ℝ) (hXs : 0 < Xs) (hDs : 0 < Ds) (hKs : 0 < Ks) (hNs : 0 < Ns)
    (hes : 0 < es) (eLs : Ls = Ds / (Ns * Ks)) :
    Ks * ((1 + es) * Ns * Xs ^ 2 / (2 * Ds) + Xs / Ks) = Xs * (1 + (1 + es) * Xs / (2 * Ls)) := by
  subst eLs
  field_simp
  ring

end LinearToSquareRootGrowthOf
